import Mathlib

/-!
# Damped Newton steps and the charge balance of a PIN diode

A Newton step for F(x) = 0 is shortened to the fraction t. KL is the Lipschitz constant of the Jacobian of F, b a bound on the norm of the inverse Jacobian at the current iterate, f the norm of the residual there, and w = KL·b²·f. The residual after the step is at most 1 − t + w·t²/2 times the old one.

The application is a PIN diode whose middle layer (thickness d, donor density N) is neutral with uniform hole density p. Holes recombine there at the rate p/τ, and the end layers together take up the current density q·h·p·(p + N), with q the elementary charge. At total current density j, u = p/N, cc = 1 + d/(τ·h·N) and gg = j/(q·h·N²). Fu = u² + cc·u − gg is the residual of the diode equation, and Du its derivative with respect to u.
-/

open Real

namespace DampedNewtonStepsAndTheCharge

/-- The bounding factor 1 − t + w·t²/2 equals 1 − 1/(2w) plus a square term that vanishes at the step fraction t = 1/w. -/
theorem residual_factor_complete_square (t w : ℝ) (ht : 0 < t) (hw : 0 < w) :
    1 - t + w * t ^ 2 / 2 = 1 - 1 / (2 * w) + w * (t - 1 / w) ^ 2 / 2 := by
  field_simp
  ring

/-- For the scalar function f − x/b + KL·x²/2, the Newton step from x = 0 is b·f. -/
theorem newton_step_of_quadratic_at_zero (KL b f : ℝ) (hKL : 0 < KL) (hb : 0 < b) (hf : 0 < f)
    (hne : deriv (fun x ↦ f - x / b + KL * x ^ 2 / 2) 0 ≠ 0) :
    (-(f - 0 / b + KL * 0 ^ 2 / 2)) / deriv (fun x ↦ f - x / b + KL * x ^ 2 / 2) 0 = b * f := by
  have hder : HasDerivAt (fun x ↦ f - x / b + KL * x ^ 2 / 2) _ 0 :=
    (((hasDerivAt_id' _).div_const b).const_sub f).fun_add ((((hasDerivAt_id' _).fun_pow 2).const_mul KL).div_const 2)
  rw [hder.deriv]
  field_simp
  ring

/-- At x = t·b·f, the function f − x/b + KL·x²/2 equals f times the bounding factor 1 − t + w·t²/2, with w = KL·b²·f. -/
theorem quadratic_attains_residual_bound (t KL b f : ℝ) (ht : 0 < t) (hKL : 0 < KL) (hb : 0 < b) (hf : 0 < f) :
    f - t * b * f / b + KL * (t * b * f) ^ 2 / 2 = f * (1 - t + KL * b ^ 2 * f * t ^ 2 / 2) := by
  field_simp

/-- Multiplying w by the factor 1 − 1/(2w) lowers it by exactly 1/2. -/
theorem damped_factor_lowers_w_by_half (w : ℝ) (hw : 0 < w) :
    w * (1 - 1 / (2 * w)) = w - 1 / 2 := by
  field_simp

/-- A full Newton step for the diode equation leads from the scaled hole density u to (u² + gg)/(2u + cc). -/
theorem diode_full_newton_iterate (u cc gg Du Fu : ℝ) (hu : 0 < u) (hcc : 0 < cc) (hgg : 0 < gg) (hne : Du ≠ 0)
    (eDu : Du = deriv (fun u ↦ u ^ 2 + cc * u - gg) u) (eFu : Fu = u ^ 2 + cc * u - gg) :
    u - Fu / Du = (u ^ 2 + gg) / (2 * u + cc) := by
  subst eFu eDu
  have hder : HasDerivAt (fun u ↦ u ^ 2 + cc * u - gg) _ u :=
    (((hasDerivAt_id' _).fun_pow 2).fun_add ((hasDerivAt_id' _).const_mul cc)).sub_const gg
  rw [hder.deriv]
  field_simp
  ring

/-- After a full Newton step, the residual of the diode equation equals the square of that step. -/
theorem diode_residual_after_full_step_eq_step_sq (u cc gg Du Fu : ℝ) (hu : 0 < u) (hcc : 0 < cc) (hgg : 0 < gg) (hne : Du ≠ 0)
    (eDu : Du = deriv (fun u ↦ u ^ 2 + cc * u - gg) u) (eFu : Fu = u ^ 2 + cc * u - gg) :
    (u - Fu / Du) ^ 2 + cc * (u - Fu / Du) - gg = (Fu / Du) ^ 2 := by
  subst eFu eDu
  have hder : HasDerivAt (fun u ↦ u ^ 2 + cc * u - gg) _ u :=
    (((hasDerivAt_id' _).fun_pow 2).fun_add ((hasDerivAt_id' _).const_mul cc)).sub_const gg
  rw [hder.deriv]
  field_simp
  ring

/-- The squared derivative of the diode residual with respect to u equals cc² + 4·gg plus four times the residual. -/
theorem diode_derivative_sq_eq_residual_form (u cc gg Du Fu : ℝ) (hu : 0 < u) (hcc : 0 < cc) (hgg : 0 < gg)
    (eDu : Du = deriv (fun u ↦ u ^ 2 + cc * u - gg) u) (eFu : Fu = u ^ 2 + cc * u - gg) :
    Du ^ 2 = cc ^ 2 + 4 * gg + 4 * Fu := by
  subst eFu eDu
  have hder : HasDerivAt (fun u ↦ u ^ 2 + cc * u - gg) _ u :=
    (((hasDerivAt_id' _).fun_pow 2).fun_add ((hasDerivAt_id' _).const_mul cc)).sub_const gg
  rw [hder.deriv]
  ring

end DampedNewtonStepsAndTheCharge
